import Mathlib

/-!
# Critical anisotropy of a multiferroic spin cycloid

In a multiferroic, the Néel vector varies along x alone and rotates in the plane of x and the polarization axis z. Its angle θ(x) from z has the energy density f = A θ′² − D θ′ + K sin²θ, with θ′ = dθ/dx and constant A, D, K > 0. A is the exchange coefficient, D the magnetoelectric coupling and K the anisotropy. L is the period of the cycloid at K = 0, the length of a full 2π turn, so that D = 4πA/L.

Two values of K are taken as given. The cycloid gives way to the uniform state at the critical anisotropy π²D²/(16A). The harmonic estimate D²/(2A) is the value at which a cycloid with constant θ′, at its best rate, has the same mean energy density as the uniform state.
-/

open Real

namespace CriticalAnisotropyOfAMultiferroicSpin

/-- With the coupling D = 4πA/L, the critical anisotropy π²D²/(16A) equals π⁴A/L², where L is the period of the cycloid at zero anisotropy. -/
theorem critical_anisotropy_in_terms_of_period (A L : ℝ) (hA : 0 < A) (hL : 0 < L) :
    π ^ 2 * (4 * π * A / L) ^ 2 / (16 * A) = π ^ 4 * A / L ^ 2 := by
  field_simp
  ring

/-- The ratio of the harmonic estimate D²/(2A) to the critical anisotropy π²D²/(16A) is 8/π², whatever the values of A and D. -/
theorem harmonic_estimate_div_critical_anisotropy (A D : ℝ) (hA : 0 < A) (hD : 0 < D) :
    D ^ 2 / (2 * A) / (π ^ 2 * D ^ 2 / (16 * A)) = 8 / π ^ 2 := by
  field_simp
  ring

end CriticalAnisotropyOfAMultiferroicSpin
